import Mathlib

/-!
# Field, band velocity and harmonic cut-off of a driven Bloch electron: calculus steps

An electron moves without scattering in a chain of period aS with one orbital per site; kS is its wave number and hS is ħ. A uniform field Et along the chain, at time tS, is minus the time derivative of the vector potential (ES/wS)·sin(wS·tS), with field amplitude ES and angular frequency wS.

Nearest-neighbour coupling −DS/4 gives the band −(DS/2)·cos(kS·aS) of full width DS. In the second-neighbour theorem, −DS/4 instead denotes an added coupling between second neighbours, which contributes −(DS/2)·cos(2·kS·aS) to the band.

The velocity harmonic of order N is proportional to the Bessel function J_N(β), where β = e·ES·aS/(hS·wS) and e is the elementary charge. For N > β, shifting the path of Bessel's integral by −i·x, with cosh x = N/β, gives the bound exp[−β(x·cosh x − sinh x)] on |J_N(β)|. All variables except Et are assumed positive.
-/

open Real

namespace FieldBandVelocityAndHarmonicCut

/-- The electric field, minus the time derivative of the vector potential (ES/wS)·sin(wS·tS), equals −ES·cos(wS·tS). -/
theorem electric_field_from_vector_potential (ES wS tS Et : ℝ) (hES : 0 < ES) (hwS : 0 < wS) (htS : 0 < tS)
    (eEt : Et = -deriv (fun tS ↦ ES / wS * sin (wS * tS)) tS) :
    Et = (-ES) * cos (wS * tS) := by
  subst eEt
  have hder : HasDerivAt (fun tS ↦ ES / wS * sin (wS * tS)) _ tS :=
    ((hasDerivAt_id' _).const_mul wS).sin.const_mul (ES / wS)
  rw [hder.deriv]
  field_simp

/-- The group velocity of the band −(DS/2)·cos(kS·aS), its derivative with respect to kS divided by hS, equals (DS·aS/(2·hS))·sin(kS·aS). -/
theorem group_velocity_of_nearest_neighbour_band (aS DS hS kS : ℝ) (haS : 0 < aS) (hDS : 0 < DS) (hhS : 0 < hS) (hkS : 0 < kS) :
    deriv (fun kS ↦ (-DS) / 2 * cos (kS * aS)) kS / hS = DS * aS / (2 * hS) * sin (kS * aS) := by
  have hder : HasDerivAt (fun kS ↦ (-DS) / 2 * cos (kS * aS)) _ kS :=
    ((hasDerivAt_id' _).mul_const aS).cos.const_mul ((-DS) / 2)
  rw [hder.deriv]
  ring

/-- For x > 0, the function x·cosh x − sinh x, which multiplies −β in the exponent of the bound on harmonics beyond the cut-off, has the derivative x·sinh x with respect to x. -/
theorem derivative_of_cutoff_exponent_function (x : ℝ) (hx : 0 < x) :
    deriv (fun x ↦ x * cosh x - sinh x) x = x * sinh x := by
  have hder : HasDerivAt (fun x ↦ x * cosh x - sinh x) _ x :=
    ((hasDerivAt_id' _).fun_mul (hasDerivAt_id' _).cosh).fun_sub (hasDerivAt_id' _).sinh
  rw [hder.deriv]
  ring

/-- The second-neighbour band term −(DS/2)·cos(2·kS·aS), differentiated with respect to kS and divided by hS, gives the contribution (DS·aS/hS)·sin(2·kS·aS) to the group velocity. -/
theorem group_velocity_of_second_neighbour_term (aS DS hS kS : ℝ) (haS : 0 < aS) (hDS : 0 < DS) (hhS : 0 < hS) (hkS : 0 < kS) :
    deriv (fun kS ↦ (-DS) / 2 * cos (2 * kS * aS)) kS / hS = DS * aS / hS * sin (2 * kS * aS) := by
  have hder : HasDerivAt (fun kS ↦ (-DS) / 2 * cos (2 * kS * aS)) _ kS :=
    (((hasDerivAt_id' _).const_mul 2).mul_const aS).cos.const_mul ((-DS) / 2)
  rw [hder.deriv]
  ring

end FieldBandVelocityAndHarmonicCut
